import Mathlib

/-!
# Growth of a single mound mode in epitaxy

Atoms are deposited on a one-dimensional, noise-free crystal surface with flux Fs, in layers per second. Adatoms attach to the ascending step alone and none nucleate islands on the terraces, which gives an uphill current Fs/(2m) at slope m = ∂h/∂x. Linear smoothing adds −Ks ∂⁴h/∂x⁴ to ∂h/∂t. The height h, in layers, is taken as one mode A cos(qx), with x in site spacings and q the wave number; the growth equation is multiplied by h and averaged over a period. Asq is the squared amplitude A² at time tt, for a surface that is flat at time zero. For the (001) surface of a diamond lattice, acub is the cubic lattice constant, acub/√2 the site spacing and acub/4 the layer spacing.
-/

open Real

namespace GrowthOfASingleMoundMode

/-- The squared amplitude Asq = Fs/(Ks q⁴) · (1 − exp(−2 Ks q⁴ tt)) changes with time at the rate 2 Fs − 2 Ks q⁴ Asq. -/
theorem squared_amplitude_satisfies_growth_equation (q tt Fs Ks Asq : ℝ) (hq : 0 < q) (htt : 0 < tt) (hFs : 0 < Fs) (hKs : 0 < Ks)
    (eAsq : Asq = Fs / (Ks * q ^ 4) * (1 - exp ((-2) * Ks * q ^ 4 * tt))) :
    deriv (fun tt ↦ Fs / (Ks * q ^ 4) * (1 - exp ((-2) * Ks * q ^ 4 * tt))) tt = 2 * Fs - 2 * Ks * q ^ 4 * Asq := by
  subst eAsq
  have hder : HasDerivAt (fun tt ↦ Fs / (Ks * q ^ 4) * (1 - exp ((-2) * Ks * q ^ 4 * tt))) _ tt :=
    (((hasDerivAt_id' _).const_mul ((-2) * Ks * q ^ 4)).exp.const_sub 1).const_mul (Fs / (Ks * q ^ 4))
  rw [hder.deriv]
  field_simp
  ring

/-- On the (001) surface of the diamond lattice, the site spacing is 2√2 times the layer spacing. -/
theorem site_spacing_over_layer_spacing (acub : ℝ) (hacub : 0 < acub) :
    acub / √2 / (acub / 4) = 2 * √2 := by
  field_simp
  rw [Real.sq_sqrt (by positivity)]
  ring

end GrowthOfASingleMoundMode
